import Mathlib

/-!
# Occupation fluctuations of Bose and Fermi modes and of an interface trap

Independent modes of an ideal quantum gas, or an interface trap, are in equilibrium with a reservoir at temperature T and chemical potential μ. The trap holds at most one electron, in either of two spin states. Here t = kT, with k the Boltzmann constant, and w = ε − μ, with ε the mode or trap energy; both are taken positive. At fixed T and ε, −t d/dw equals kT ∂/∂μ, which turns a mean occupation into its variance in the grand canonical ensemble.

nB and nF are the mean Bose–Einstein and Fermi–Dirac occupations of one mode, and fT is the probability that the trap is filled. p1, p2, p3 are the positive mean occupations of three independent Fermi modes, and Nt is their sum. A Fermi mode with mean p has variance p(1 − p), and variances of independent modes add.
-/

open Real

namespace OccupationFluctuationsOfBoseAndFermi

/-- For the Bose–Einstein occupation nB = 1/(exp(w/t) − 1), the response −t dnB/dw equals nB(1 + nB). -/
theorem bose_occupation_response (w t nB : ℝ) (hw : 0 < w) (ht : 0 < t) (hne : exp (w / t) - 1 ≠ 0)
    (enB : nB = 1 / (exp (w / t) - 1)) :
    (-t) * deriv (fun w ↦ 1 / (exp (w / t) - 1)) w = nB * (1 + nB) := by
  subst enB
  have hder : HasDerivAt (fun w ↦ 1 / (exp (w / t) - 1)) _ w :=
    (hasDerivAt_const _ 1).fun_div (((hasDerivAt_id' _).div_const t).exp.sub_const 1) hne
  rw [hder.deriv]
  field_simp
  ring

/-- For the Fermi–Dirac occupation nF = 1/(exp(w/t) + 1), the response −t dnF/dw equals nF(1 − nF). -/
theorem fermi_occupation_response (w t nF : ℝ) (hw : 0 < w) (ht : 0 < t) (enF : nF = 1 / (exp (w / t) + 1)) :
    (-t) * deriv (fun w ↦ 1 / (exp (w / t) + 1)) w = nF * (1 - nF) := by
  subst enF
  have hder : HasDerivAt (fun w ↦ 1 / (exp (w / t) + 1)) _ w :=
    (hasDerivAt_const _ 1).fun_div (((hasDerivAt_id' _).div_const t).exp.add_const 1) (by positivity)
  rw [hder.deriv]
  field_simp
  ring

/-- The sum of the variances p(1 − p) of three Fermi modes equals Nt(1 − Nt/3), the value for equal occupations, minus the squared deviations of the three mean occupations from Nt/3. -/
theorem three_fermi_modes_variance_sum_lowered_by_spread (p1 p2 p3 Nt : ℝ) (hp1 : 0 < p1) (hp2 : 0 < p2) (hp3 : 0 < p3) (eNt : Nt = p1 + p2 + p3) :
    p1 * (1 - p1) + p2 * (1 - p2) + p3 * (1 - p3) = Nt * (1 - Nt / 3) - (p1 - Nt / 3) ^ 2 - (p2 - Nt / 3) ^ 2 - (p3 - Nt / 3) ^ 2 := by
  subst eNt
  ring

/-- For the filling probability fT = 2/(2 + exp(w/t)) of a trap with two spin states and no double occupation, the response −t dfT/dw equals fT(1 − fT). -/
theorem trap_filling_probability_response (w t fT : ℝ) (hw : 0 < w) (ht : 0 < t) (efT : fT = 2 / (2 + exp (w / t))) :
    (-t) * deriv (fun w ↦ 2 / (2 + exp (w / t))) w = fT * (1 - fT) := by
  subst efT
  have hder : HasDerivAt (fun w ↦ 2 / (2 + exp (w / t))) _ w :=
    (hasDerivAt_const _ 2).fun_div (((hasDerivAt_id' _).div_const t).exp.const_add 2) (by positivity)
  rw [hder.deriv]
  field_simp
  ring

end OccupationFluctuationsOfBoseAndFermi
